import Mathlib

/-!
# Free-electron density and mean-square scattering in a dilute alloy

A metal with free conduction electrons contains a few solute atoms, whose excess ionic charge is screened by the electrons and scatters them in the first Born approximation. k is the Fermi wavenumber, m the electron mass and hb the reduced Planck constant ħ. The density of states at the Fermi energy, per unit volume and for both spins, is m·k/(π²·hb²), the Fermi velocity is hb·k/m, and the electron density is k³/(3π²).

Z is the excess charge of a solute ion in units of the elementary charge, here positive. At a fixed momentum transfer, u is minus the Fourier transform of an electron's screened potential energy per unit excess charge. A further perturbation, varying from site to site, has a Fourier transform equal to +s or −s, with equal weight.
-/

open Real

namespace FreeElectronDensityAndMeanSquare

/-- For free electrons, the density of states at the Fermi energy times the square of the Fermi velocity, divided by three, equals the electron density divided by the electron mass. -/
theorem density_of_states_mul_fermi_velocity_sq_div_three (k m hb : ℝ) (hk : 0 < k) (hm : 0 < m) (hhb : 0 < hb) :
    m * k / (π ^ 2 * hb ^ 2) * (hb * k / m) ^ 2 / 3 = k ^ 3 / (3 * π ^ 2 * m) := by
  field_simp

/-- The average of the squared total transform over the two opposite values of the perturbation is the square of the screened-charge part plus the square of the perturbation, with no term linear in the excess charge. -/
theorem mean_sq_potential_of_opposite_perturbations (u s Z : ℝ) (hu : 0 < u) (hs : 0 < s) (hZ : 0 < Z) :
    ((Z * u + s) ^ 2 + (Z * u - s) ^ 2) / 2 = Z ^ 2 * u ^ 2 + s ^ 2 := by
  ring

end FreeElectronDensityAndMeanSquare
